import Mathlib

/-!
# Direct-logarithmic law for native oxide growth

An oxide film of thickness x is assumed to grow at the rate f = dx/dt = v·exp(−x/b). The constant v > 0 is the rate at zero thickness, and the constant b > 0 is the length over which the rate falls by the factor e. With thickness x0 at time t = 0, the growth law is x(t) = x0 + b·ln[1 + (v·t/b)·exp(−x0/b)]. By the chain rule, df/dt = f·df/dx.

The variable s = t/τ is time in units of the film's crossover time τ = (b/v)·exp(x0/b). A second film with the same x0 and b, but with k·v in place of v, differs in thickness from the first by Δ = b·ln[(1 + k·s)/(1 + s)] (second minus first). In the theorems, log is the natural logarithm, and x0, x, s and k are positive.
-/

open Real

namespace DirectLogarithmicLawForNativeOxide

/-- At t = 0 the logarithmic growth law gives the initial thickness x0. -/
theorem log_law_gives_initial_thickness_at_time_zero (x0 b v : ℝ) (hx0 : 0 < x0) (hb : 0 < b) (hv : 0 < v) :
    x0 + b * log (1 + v * 0 / b * exp ((-x0) / b)) = x0 := by
  norm_num

/-- The growth rate f = v·exp(−x/b), multiplied by its derivative with respect to the thickness x, equals −f²/b. -/
theorem rate_mul_thickness_deriv_eq_neg_rate_sq_div_decay_length (x b v f : ℝ) (hx : 0 < x) (hb : 0 < b) (hv : 0 < v) (ef : f = v * exp ((-x) / b)) :
    f * deriv (fun x ↦ v * exp ((-x) / b)) x = (-f ^ 2) / b := by
  subst ef
  have hder : HasDerivAt (fun x ↦ v * exp ((-x) / b)) _ x :=
    ((hasDerivAt_id' _).fun_neg.div_const b).exp.const_mul v
  rw [hder.deriv]
  ring

/-- The thickness difference Δ = b·ln[(1 + k·s)/(1 + s)] between the two films has the derivative b·(k − 1)/[(1 + k·s)(1 + s)] with respect to the scaled time s. -/
theorem thickness_difference_deriv_wrt_scaled_time (b s k : ℝ) (hb : 0 < b) (hs : 0 < s) (hk : 0 < k) :
    deriv (fun s ↦ b * log ((1 + k * s) / (1 + s))) s = b * (k - 1) / ((1 + k * s) * (1 + s)) := by
  have hder : HasDerivAt (fun s ↦ b * log ((1 + k * s) / (1 + s))) _ s :=
    (((((hasDerivAt_id' _).const_mul k).const_add 1).fun_div ((hasDerivAt_id' _).const_add 1) (by positivity)).log (by positivity)).const_mul b
  rw [hder.deriv]
  field_simp
  ring

end DirectLogarithmicLawForNativeOxide
